import Mathlib

/-!
# Conversion of a methyl-covered Al₂O₃ surface by oxygen atoms

A trimethylaluminium dose has left an Al₂O₃ surface covered with methyl groups, the open sites. From time t = 0, oxygen atoms strike it with a constant, uniform flux J (atoms per area and time). N is the initial number of open sites per area. An incident atom reacts with probability q times the fraction of sites still open. Each reaction consumes one atom and converts one site permanently. The converted fraction at exposure time t is 1 − exp(−qJt/N).

A constant fraction r of the incident atoms is lost to surface recombination. With the scaled exposure x = qJt/N, the number of atoms lost this way per converted site is r/q times x/(1 − exp(−x)).
-/

open Real

namespace ConversionOfAMethylCoveredAl

/-- The converted fraction 1 − exp(−qJt/N) satisfies the site balance: N times its time derivative equals qJ times the fraction of sites still open. -/
theorem converted_fraction_satisfies_site_balance (t q J N : ℝ) (ht : 0 < t) (hq : 0 < q) (hJ : 0 < J) (hN : 0 < N) :
    N * deriv (fun t ↦ 1 - exp ((-q) * J * t / N)) t = q * J * (1 - (1 - exp ((-q) * J * t / N))) := by
  have hder : HasDerivAt (fun t ↦ 1 - exp ((-q) * J * t / N)) _ t :=
    (((hasDerivAt_id' _).const_mul ((-q) * J)).div_const N).exp.const_sub 1
  rw [hder.deriv]
  field_simp
  ring

/-- The recombination loss per converted site, in units of r/q, has the derivative (1 − exp(−x) − x exp(−x))/(1 − exp(−x))² with respect to the scaled exposure x. -/
theorem deriv_scaled_recombination_loss_per_converted_site (x : ℝ) (hx : 0 < x) (hne : 1 - exp (-x) ≠ 0) (hne1 : (1 - exp (-x)) ^ 2 ≠ 0) :
    deriv (fun x ↦ x / (1 - exp (-x))) x = (1 - exp (-x) - x * exp (-x)) / (1 - exp (-x)) ^ 2 := by
  have hder : HasDerivAt (fun x ↦ x / (1 - exp (-x))) _ x :=
    (hasDerivAt_id' _).fun_div ((hasDerivAt_id' _).fun_neg.exp.const_sub 1) hne
  rw [hder.deriv]
  ring

end ConversionOfAMethylCoveredAl
